import Mathlib

/-!
# Response of a dilute charged latex to charge, salt, Bjerrum length and diameter in the mean spherical approximation

Dilute latex spheres (diameter σ, charge Ze) in 1:1 salt (n ions of each sign per volume, Bjerrum length ℓ) interact through a hard core and the tail u = Kk·exp(−zz(x−1))/x, in units of k_BT. Here x = r/σ is the reduced centre distance, zz = κσ with screening constant κ = √(8πℓn), and Kk = Z²ℓ/(σ(1+zz/2)²) is the contact energy.

The second virial coefficient in the mean spherical approximation is taken as given: B₂/b₀ = 1 + 3Kk(1+zz)/zz² by the compressibility route, and this minus 3Kk²/(4zz) by the energy route, with b₀ = 2πσ³/3.

One parameter p (Z, n, ℓ or σ) is multiplied by t, the others staying fixed; x, Kk, zz and b₀ denote starting values. The t-derivative at t = 1 is thus p·∂/∂p. The response of B₂ to p means (p/b₀)·∂B₂/∂p.
-/

open Real

namespace ResponseOfADiluteChargedLatex

/-- In the compressibility route, the response of B₂ to the charge number Z is 6Kk(1+zz)/zz². -/
theorem compressibility_route_response_to_charge (Kk zz : ℝ) (hKk : 0 < Kk) (hzz : 0 < zz) :
    deriv (fun t ↦ 1 + 3 * Kk * t ^ 2 * (1 + zz) / zz ^ 2) 1 = 6 * Kk * (1 + zz) / zz ^ 2 := by
  have hder : HasDerivAt (fun t ↦ 1 + 3 * Kk * t ^ 2 * (1 + zz) / zz ^ 2) _ 1 :=
    (((((hasDerivAt_id' _).fun_pow 2).const_mul (3 * Kk)).mul_const (1 + zz)).div_const (zz ^ 2)).const_add 1
  rw [hder.deriv]
  ring

/-- At fixed separation, the tail changes with the salt concentration as n·∂u/∂n = −(zz/2)(x − 1 + 2/(2+zz))·u. -/
theorem tail_derivative_with_salt (x Kk zz : ℝ) (hx : 0 < x) (hKk : 0 < Kk) (hzz : 0 < zz) :
    deriv (fun t ↦ Kk * (2 + zz) ^ 2 / (2 + zz * √t) ^ 2 * exp ((-zz) * √t * (x - 1)) / x) 1 = (-(zz / 2)) * (x - 1 + 2 / (2 + zz)) * Kk * exp ((-zz) * (x - 1)) / x := by
  have hder : HasDerivAt (fun t ↦ Kk * (2 + zz) ^ 2 / (2 + zz * √t) ^ 2 * exp ((-zz) * √t * (x - 1)) / x) _ 1 :=
    (((hasDerivAt_const _ (Kk * (2 + zz) ^ 2)).fun_div (((((hasDerivAt_id' _).sqrt (by positivity)).const_mul zz).const_add 2).fun_pow 2) (by positivity)).fun_mul ((((hasDerivAt_id' _).sqrt (by positivity)).const_mul (-zz)).mul_const (x - 1)).exp).div_const x
  rw [hder.deriv]
  field_simp
  ring

/-- In the compressibility route, the response of B₂ to the salt concentration n is −3Kk(4+6zz+3zz²)/(2zz²(2+zz)). -/
theorem compressibility_route_response_to_salt (Kk zz : ℝ) (hKk : 0 < Kk) (hzz : 0 < zz) :
    deriv (fun t ↦ 1 + 3 * Kk * (2 + zz) ^ 2 / (2 + zz * √t) ^ 2 * (1 + zz * √t) / (zz ^ 2 * t)) 1 = (-3) * Kk * (4 + 6 * zz + 3 * zz ^ 2) / (2 * zz ^ 2 * (2 + zz)) := by
  have hder : HasDerivAt (fun t ↦ 1 + 3 * Kk * (2 + zz) ^ 2 / (2 + zz * √t) ^ 2 * (1 + zz * √t) / (zz ^ 2 * t)) _ 1 :=
    ((((hasDerivAt_const _ (3 * Kk * (2 + zz) ^ 2)).fun_div (((((hasDerivAt_id' _).sqrt (by positivity)).const_mul zz).const_add 2).fun_pow 2) (by positivity)).fun_mul ((((hasDerivAt_id' _).sqrt (by positivity)).const_mul zz).const_add 1)).fun_div ((hasDerivAt_id' _).const_mul (zz ^ 2)) (by positivity)).const_add 1
  rw [hder.deriv]
  field_simp
  ring

/-- The contact energies 4(4+6zz+3zz²)/(zz(2+5zz)) and 2(1+zz)/zz, taken as given for the sign changes of the energy-route responses to salt and to charge respectively, differ by 2(2+zz)(3+zz)/(zz(2+5zz)). -/
theorem energy_route_salt_threshold_minus_charge_threshold (zz : ℝ) (hzz : 0 < zz) :
    4 * (4 + 6 * zz + 3 * zz ^ 2) / (zz * (2 + 5 * zz)) - 2 * (1 + zz) / zz = 2 * (2 + zz) * (3 + zz) / (zz * (2 + 5 * zz)) := by
  field_simp
  ring

/-- At fixed separation, the tail changes with the Bjerrum length as ℓ·∂u/∂ℓ = (zz/2)(1 + 4/(zz(2+zz)) − x)·u. -/
theorem tail_derivative_with_bjerrum_length (x Kk zz : ℝ) (hx : 0 < x) (hKk : 0 < Kk) (hzz : 0 < zz) :
    deriv (fun t ↦ t * Kk * (2 + zz) ^ 2 / (2 + zz * √t) ^ 2 * exp ((-zz) * √t * (x - 1)) / x) 1 = zz / 2 * (1 + 4 / (zz * (2 + zz)) - x) * Kk * exp ((-zz) * (x - 1)) / x := by
  have hder : HasDerivAt (fun t ↦ t * Kk * (2 + zz) ^ 2 / (2 + zz * √t) ^ 2 * exp ((-zz) * √t * (x - 1)) / x) _ 1 :=
    (((((hasDerivAt_id' _).mul_const Kk).mul_const ((2 + zz) ^ 2)).fun_div (((((hasDerivAt_id' _).sqrt (by positivity)).const_mul zz).const_add 2).fun_pow 2) (by positivity)).fun_mul ((((hasDerivAt_id' _).sqrt (by positivity)).const_mul (-zz)).mul_const (x - 1)).exp).div_const x
  rw [hder.deriv]
  field_simp
  ring

/-- In the compressibility route, the response of B₂ to the Bjerrum length ℓ is −3Kk/(2(2+zz)). -/
theorem compressibility_route_response_to_bjerrum_length (Kk zz : ℝ) (hKk : 0 < Kk) (hzz : 0 < zz) :
    deriv (fun t ↦ 1 + 3 * Kk * (2 + zz) ^ 2 / (2 + zz * √t) ^ 2 * (1 + zz * √t) / zz ^ 2) 1 = (-3) * Kk / (2 * (2 + zz)) := by
  have hder : HasDerivAt (fun t ↦ 1 + 3 * Kk * (2 + zz) ^ 2 / (2 + zz * √t) ^ 2 * (1 + zz * √t) / zz ^ 2) _ 1 :=
    ((((hasDerivAt_const _ (3 * Kk * (2 + zz) ^ 2)).fun_div (((((hasDerivAt_id' _).sqrt (by positivity)).const_mul zz).const_add 2).fun_pow 2) (by positivity)).fun_mul ((((hasDerivAt_id' _).sqrt (by positivity)).const_mul zz).const_add 1)).div_const (zz ^ 2)).const_add 1
  rw [hder.deriv]
  field_simp
  ring

/-- At fixed centre distance r and with diameter tσ, the diameter-dependent part of ln u is −zz(x−t) − 2·ln(1 + zz·t/2). Its t-derivative at t = 1 is zz²/(2+zz), independent of the separation. -/
theorem log_tail_derivative_with_diameter (x zz : ℝ) (hx : 0 < x) (hzz : 0 < zz) :
    deriv (fun t ↦ (-zz) * (x - t) - 2 * log (1 + zz * t / 2)) 1 = zz ^ 2 / (2 + zz) := by
  have hder : HasDerivAt (fun t ↦ (-zz) * (x - t) - 2 * log (1 + zz * t / 2)) _ 1 :=
    (((hasDerivAt_id' _).const_sub x).const_mul (-zz)).fun_sub ((((((hasDerivAt_id' _).const_mul zz).div_const 2).const_add 1).log (by positivity)).const_mul 2)
  rw [hder.deriv]
  field_simp
  ring

/-- In the compressibility route, the response of B₂ to the diameter σ at fixed charge, including the growth of the hard core, is 3(1 − Kk/(2+zz)). -/
theorem compressibility_route_response_to_diameter (Kk zz : ℝ) (hKk : 0 < Kk) (hzz : 0 < zz) :
    deriv (fun t ↦ t ^ 3 * (1 + 3 * Kk * (2 + zz) ^ 2 / (t * (2 + zz * t) ^ 2) * (1 + zz * t) / (zz * t) ^ 2)) 1 = 3 * (1 - Kk / (2 + zz)) := by
  have hder : HasDerivAt (fun t ↦ t ^ 3 * (1 + 3 * Kk * (2 + zz) ^ 2 / (t * (2 + zz * t) ^ 2) * (1 + zz * t) / (zz * t) ^ 2)) _ 1 :=
    ((hasDerivAt_id' _).fun_pow 3).fun_mul (((((hasDerivAt_const _ (3 * Kk * (2 + zz) ^ 2)).fun_div ((hasDerivAt_id' _).fun_mul ((((hasDerivAt_id' _).const_mul zz).const_add 2).fun_pow 2)) (by positivity)).fun_mul (((hasDerivAt_id' _).const_mul zz).const_add 1)).fun_div (((hasDerivAt_id' _).const_mul zz).fun_pow 2) (by positivity)).const_add 1)
  rw [hder.deriv]
  field_simp
  ring

end ResponseOfADiluteChargedLatex
